# Projector embedding at a finite shift μ > 2‖F‖: the lowest orbital energy is off by at most ‖F‖²/(μ − 2‖F‖)

Take two orthonormal orbitals, one active and one belonging to the environment, both at energy zero and coupled by a real matrix element t ≠ 0. To keep the electron out of the environment orbital, I raise that orbital by μ > 0. The matrix then has rows (0, t) and (t, μ), and its lowest eigenvalue is

E(μ) = (μ − √(μ² + 4t²)) / 2.

Had I deleted the environment orbital, the energy would be 0. The finite shift therefore leaves an error of

0 − E(μ) = 2t² / (μ + √(μ² + 4t²)) < t²/μ.

Projector embedding does the same with many orbitals: it adds μP to a Fock operator F, where P projects onto the environment orbitals. I would expect the lowest orbital energy to rise with μ towards the energy found with the environment strictly excluded, with an error of order 1/μ. Is there a rigorous proof with an explicit constant, and can it be checked by machine?

## A coupling that competes with a penalty

Yes, for any bounded F, and the argument is short. Here ‖F‖ is the operator norm; for a symmetric matrix it is the largest absolute value of an eigenvalue. Let K be the environment subspace, Kᗮ its orthogonal complement (the active space, assumed nonzero), and P the orthogonal projector onto K, so that ker P = Kᗮ. Write E(μ) for the infimum of Re⟨x, (F + μP)x⟩ over all unit vectors x, and Eᗮ for the infimum of Re⟨u, Fu⟩ over unit vectors u in Kᗮ. For symmetric F these expectation values are real already.

Split a unit vector as x = u + v, with u in Kᗮ and v in K. Then ‖u‖² + ‖v‖² = 1 and (F + μP)x = Fu + Fv + μv. Since u and v are orthogonal,

Re⟨x, (F + μP)x⟩ = Re⟨u, Fu⟩ + Re⟨u, Fv⟩ + Re⟨v, Fu⟩ + Re⟨v, Fv⟩ + μ‖v‖².

**E is nondecreasing.** Raising μ to μ′ adds (μ′ − μ)‖v‖² ≥ 0 to the energy of every x. Each energy at μ′ is therefore at least E(μ), and so is their infimum.

**E(μ) ≤ Eᗮ.** A unit vector u in Kᗮ has Pu = 0, so its energy is Re⟨u, Fu⟩ at every shift. All these vectors are allowed in the minimisation that defines E(μ).

**The error is bounded.** Suppose that the coupling obeys

|Re⟨u, Fv⟩ + Re⟨v, Fu⟩| ≤ 2c‖u‖‖v‖.

For symmetric F, the constant c measures how strongly F mixes active and environment orbitals, and the norm of the off-diagonal block of F will serve.

By scaling, Re⟨u, Fu⟩ ≥ Eᗮ‖u‖², and also Re⟨v, Fv⟩ ≥ −‖F‖‖v‖². Since Eᗮ ≤ ‖F‖,

Eᗮ‖u‖² = Eᗮ − Eᗮ‖v‖² ≥ Eᗮ − ‖F‖‖v‖².

With d = μ − 2‖F‖ > 0, these estimates add up to

Re⟨x, (F + μP)x⟩ ≥ Eᗮ − 2c‖u‖‖v‖ + d‖v‖².

The coupling lowers the energy in proportion to ‖v‖, while the penalty raises it in proportion to ‖v‖². Completing the square gives

d(2c‖u‖‖v‖ − d‖v‖²) = c²‖u‖² − (c‖u‖ − d‖v‖)² ≤ c².

Every energy is thus at least Eᗮ − c²/d, which means

Eᗮ − E(μ) ≤ c² / (μ − 2‖F‖).

The Cauchy–Schwarz inequality always permits c = ‖F‖, and this gives the bound in the title. If F maps K into K and Kᗮ into Kᗮ, then c = 0 and the error vanishes.

The two-level model has ‖F‖ = |t|, and its error times μ tends to t² as μ grows. No general bound can therefore fall off faster than 1/μ.

Here is the Lean file:

```lean
import Mathlib

open scoped InnerProductSpace

namespace ProjectorEmbedding

noncomputable section

variable {H : Type*} [NormedAddCommGroup H] [InnerProductSpace ℂ H]

/-- The real part of `⟪x, A x⟫`, without division by the squared norm of `x`. For a unit vector it
is the real part of the expectation value of `A`. -/
def expect (A : H →L[ℂ] H) (x : H) : ℝ := (⟪x, A x⟫_ℂ).re

/-- The lowest energy of `A` on a nonzero subspace `S`: the infimum of `expect A x` over the unit
vectors of `S`. -/
def lowest (A : H →L[ℂ] H) (S : Submodule ℂ H) : ℝ :=
  sInf {e | ∃ x ∈ S, ‖x‖ = 1 ∧ expect A x = e}

/-- The level-shifted operator `F + μ P`, with `P` the orthogonal projector onto the
environment subspace `K`. -/
def shifted (F : H →L[ℂ] H) (K : Submodule ℂ H) [K.HasOrthogonalProjection] (μ : ℝ) :
    H →L[ℂ] H := F + (μ : ℂ) • K.starProjection

/-- The real part of `⟪x, A y⟫` is at most `‖A‖ ‖x‖ ‖y‖` in absolute value. -/
theorem abs_re_inner_le (A : H →L[ℂ] H) (x y : H) :
    |(⟪x, A y⟫_ℂ).re| ≤ ‖A‖ * ‖x‖ * ‖y‖ := by
  calc |(⟪x, A y⟫_ℂ).re| ≤ ‖⟪x, A y⟫_ℂ‖ := Complex.abs_re_le_norm _
    _ ≤ ‖x‖ * ‖A y‖ := norm_inner_le_norm _ _
    _ ≤ ‖x‖ * (‖A‖ * ‖y‖) := mul_le_mul_of_nonneg_left (A.le_opNorm y) (norm_nonneg x)
    _ = ‖A‖ * ‖x‖ * ‖y‖ := by ring

/-- A nonzero subspace contains a normalised state. -/
theorem exists_unit {S : Submodule ℂ H} (hS : S ≠ ⊥) : ∃ x ∈ S, ‖x‖ = 1 := by
  obtain ⟨x, hx, h0⟩ := S.exists_mem_ne_zero_of_ne_bot hS
  refine ⟨((‖x‖⁻¹ : ℝ) : ℂ) • x, S.smul_mem _ hx, ?_⟩
  rw [norm_smul, Complex.norm_real, norm_inv, norm_norm,
    inv_mul_cancel₀ (norm_ne_zero_iff.mpr h0)]

/-- Variational principle: for any vector `x` of `S`, normalised or not, `expect A x` is at least
the lowest energy on `S` times the squared norm. -/
theorem lowest_mul_le (A : H →L[ℂ] H) {S : Submodule ℂ H} {x : H} (hx : x ∈ S) :
    lowest A S * ‖x‖ ^ 2 ≤ expect A x := by
  have bdd : BddBelow {e | ∃ x ∈ S, ‖x‖ = 1 ∧ expect A x = e} := by
    refine ⟨-‖A‖, ?_⟩
    rintro _ ⟨y, _, hy, rfl⟩
    have h := abs_re_inner_le A y y
    rw [hy, mul_one, mul_one] at h
    exact (abs_le.mp h).1
  by_cases h0 : x = 0
  · subst h0
    simp [expect]
  have hn : ‖x‖ ≠ 0 := norm_ne_zero_iff.mpr h0
  -- compare with the normalised vector
  have hmem : lowest A S ≤ expect A (((‖x‖⁻¹ : ℝ) : ℂ) • x) :=
    csInf_le bdd ⟨_, S.smul_mem _ hx, by
      rw [norm_smul, Complex.norm_real, norm_inv, norm_norm, inv_mul_cancel₀ hn], rfl⟩
  have hs : expect A (((‖x‖⁻¹ : ℝ) : ℂ) • x) = ‖x‖⁻¹ ^ 2 * expect A x := by
    simp only [expect, map_smul, inner_smul_left, inner_smul_right, Complex.conj_ofReal,
      Complex.re_ofReal_mul]
    ring
  rw [hs] at hmem
  calc lowest A S * ‖x‖ ^ 2 ≤ (‖x‖⁻¹ ^ 2 * expect A x) * ‖x‖ ^ 2 :=
        mul_le_mul_of_nonneg_right hmem (sq_nonneg _)
    _ = expect A x := by field_simp

/-- A lower bound on `expect A x` for all unit vectors `x` of a nonzero subspace is a lower bound on
the lowest energy there. -/
theorem le_lowest (A : H →L[ℂ] H) {S : Submodule ℂ H} (hS : S ≠ ⊥) {c : ℝ}
    (h : ∀ x ∈ S, ‖x‖ = 1 → c ≤ expect A x) : c ≤ lowest A S := by
  obtain ⟨x, hx, h1⟩ := exists_unit hS
  refine le_csInf ⟨_, x, hx, h1, rfl⟩ ?_
  rintro _ ⟨y, hy, hy1, rfl⟩
  exact h y hy hy1

/-- In finite dimension the lowest energy on a nonzero subspace is attained by a unit vector. -/
theorem lowest_attained [FiniteDimensional ℂ H] (A : H →L[ℂ] H) {S : Submodule ℂ H}
    (hS : S ≠ ⊥) : ∃ x ∈ S, ‖x‖ = 1 ∧ expect A x = lowest A S := by
  have : ProperSpace H := FiniteDimensional.proper ℂ H
  have hc : IsCompact (Metric.sphere (0 : H) 1 ∩ (S : Set H)) :=
    (isCompact_sphere 0 1).inter_right S.closed_of_finiteDimensional
  have hcont : Continuous (expect A) := by
    unfold expect
    fun_prop
  obtain ⟨y, hy, hy1⟩ := exists_unit hS
  obtain ⟨x, ⟨hx1, hx⟩, hmin⟩ :=
    hc.exists_isMinOn ⟨y, by simpa using hy1, hy⟩ hcont.continuousOn
  have hx1 : ‖x‖ = 1 := by simpa using hx1
  refine ⟨x, hx, hx1, le_antisymm ?_ ?_⟩
  · exact le_lowest A hS fun z hz hz1 => hmin ⟨by simpa using hz1, hz⟩
  · simpa [hx1] using lowest_mul_le A hx

variable (F : H →L[ℂ] H) (K : Submodule ℂ H) [K.HasOrthogonalProjection]

/-- Energy of a superposition of `u`, orthogonal to the environment, and `v` in the environment: two
diagonal terms, the coupling terms, and the level shift times the squared norm of `v`. -/
theorem expect_shifted_add (μ : ℝ) {u v : H} (hu : u ∈ Kᗮ) (hv : v ∈ K) :
    expect (shifted F K μ) (u + v) = expect F u + ((⟪u, F v⟫_ℂ).re + (⟪v, F u⟫_ℂ).re)
      + expect F v + μ * ‖v‖ ^ 2 := by
  have hP : K.starProjection (u + v) = v :=
    Submodule.eq_starProjection_of_mem_orthogonal hv (by simpa using hu)
  have huv : ⟪u, v⟫_ℂ = 0 := Submodule.inner_left_of_mem_orthogonal hv hu
  have hvv : (⟪v, v⟫_ℂ).re = ‖v‖ ^ 2 := inner_self_eq_norm_sq (𝕜 := ℂ) v
  have h : shifted F K μ (u + v) = F u + F v + (μ : ℂ) • v := by
    change F (u + v) + (μ : ℂ) • K.starProjection (u + v) = _
    rw [hP, map_add]
  simp only [expect, h, inner_add_left, inner_add_right, inner_smul_right, huv,
    Complex.add_re, Complex.re_ofReal_mul, hvv, Complex.zero_re]
  ring

/-- Let the complement of the environment `K` be nonzero, and let the coupling terms between `u` in
the complement and `v` in `K` add up to at most `2 c ‖u‖ ‖v‖` in absolute value. Then for `μ > 2‖F‖`
the lowest energy of `F` on the complement exceeds that of `F + μ P` by at most `c² / (μ - 2‖F‖)`.
-/
theorem error_le_of_coupling (hK : Kᗮ ≠ ⊥) {μ c : ℝ} (hμ : 2 * ‖F‖ < μ)
    (hc : ∀ u ∈ Kᗮ, ∀ v ∈ K, |(⟪u, F v⟫_ℂ).re + (⟪v, F u⟫_ℂ).re| ≤ 2 * c * ‖u‖ * ‖v‖) :
    lowest F Kᗮ - lowest (shifted F K μ) ⊤ ≤ c ^ 2 / (μ - 2 * ‖F‖) := by
  have hd : 0 < μ - 2 * ‖F‖ := by linarith
  have hE : lowest F Kᗮ ≤ ‖F‖ := by
    obtain ⟨w, hw, hw1⟩ := exists_unit hK
    have h1 := lowest_mul_le F hw
    have h2 := (abs_le.mp (abs_re_inner_le F w w)).2
    rw [hw1] at h1 h2
    unfold expect at h1
    linarith
  have htop : (⊤ : Submodule ℂ H) ≠ ⊥ := fun h => hK (le_bot_iff.mp (le_top.trans h.le))
  rw [sub_le_comm]
  refine le_lowest _ htop fun x _ hx => ?_
  -- split the state into its two components
  obtain ⟨u, hu, v, hv, rfl⟩ : ∃ u ∈ Kᗮ, ∃ v ∈ K, x = u + v :=
    ⟨x - K.starProjection x, K.sub_starProjection_mem_orthogonal x, K.starProjection x,
      K.starProjection_apply_mem x, (sub_add_cancel _ _).symm⟩
  have hab : ‖u‖ ^ 2 + ‖v‖ ^ 2 = 1 := by
    have h := norm_add_sq (𝕜 := ℂ) u v
    rw [hx, Submodule.inner_left_of_mem_orthogonal hv hu, map_zero] at h
    linarith
  rw [expect_shifted_add F K μ hu hv]
  have h1 := lowest_mul_le F hu
  have h2 := (abs_le.mp (hc u hu v hv)).1
  have h3 : -(‖F‖ * ‖v‖ * ‖v‖) ≤ expect F v := (abs_le.mp (abs_re_inner_le F v v)).1
  have h4 := mul_le_mul_of_nonneg_right hE (sq_nonneg ‖v‖)
  have h5 : lowest F Kᗮ * ‖u‖ ^ 2 + lowest F Kᗮ * ‖v‖ ^ 2 = lowest F Kᗮ := by
    rw [← mul_add, hab, mul_one]
  -- complete the square in the environment amplitude
  have h6 : 2 * c * ‖u‖ * ‖v‖ - (μ - 2 * ‖F‖) * ‖v‖ ^ 2 ≤ c ^ 2 / (μ - 2 * ‖F‖) := by
    rw [le_div_iff₀ hd]
    have h7 : c ^ 2 * ‖u‖ ^ 2 + c ^ 2 * ‖v‖ ^ 2 = c ^ 2 := by rw [← mul_add, hab, mul_one]
    nlinarith [sq_nonneg (c * ‖u‖ - (μ - 2 * ‖F‖) * ‖v‖), sq_nonneg (c * ‖v‖)]
  nlinarith

/-- Projector embedding: if the complement of the environment is nonzero, the lowest energy of
`F + μ P` is nondecreasing in `μ`, and for `μ > 2‖F‖` it lies below the lowest energy of `F` on
that complement by at most `‖F‖² / (μ - 2‖F‖)`. -/
theorem projector_embedding_error (hK : Kᗮ ≠ ⊥) :
    Monotone (fun μ : ℝ => lowest (shifted F K μ) ⊤) ∧
    ∀ μ : ℝ, 2 * ‖F‖ < μ → 0 ≤ lowest F Kᗮ - lowest (shifted F K μ) ⊤ ∧
      lowest F Kᗮ - lowest (shifted F K μ) ⊤ ≤ ‖F‖ ^ 2 / (μ - 2 * ‖F‖) := by
  refine ⟨fun a b hab => ?_, fun μ hμ => ⟨?_, ?_⟩⟩
  · have htop : (⊤ : Submodule ℂ H) ≠ ⊥ := fun h => hK (le_bot_iff.mp (le_top.trans h.le))
    refine le_lowest _ htop fun x hx hx1 => ?_
    have h1 := lowest_mul_le (shifted F K a) hx
    have e := fun m : ℝ => expect_shifted_add F K m
      (K.sub_starProjection_mem_orthogonal x) (K.starProjection_apply_mem x)
    simp only [sub_add_cancel] at e
    rw [hx1, one_pow, mul_one, e a] at h1
    rw [e b]
    have h2 := mul_le_mul_of_nonneg_right hab (sq_nonneg ‖K.starProjection x‖)
    linarith
  · -- states orthogonal to the environment do not feel the shift
    refine sub_nonneg.mpr (le_lowest F hK fun x hx hx1 => ?_)
    have h1 := lowest_mul_le (shifted F K μ) (Submodule.mem_top (x := x))
    have e := expect_shifted_add F K μ hx K.zero_mem
    simp only [expect, add_zero, map_zero, inner_zero_left, inner_zero_right, norm_zero,
      Complex.zero_re, ne_eq, OfNat.ofNat_ne_zero, not_false_eq_true, zero_pow, mul_zero] at e
    rw [hx1, one_pow, mul_one] at h1
    exact h1.trans e.le
  · refine error_le_of_coupling F K hK hμ fun u _ v _ => ?_
    have h1 := abs_re_inner_le F u v
    have h2 := abs_re_inner_le F v u
    have h3 := abs_add_le (⟪u, F v⟫_ℂ).re (⟪v, F u⟫_ℂ).re
    linarith

/-- If `F` maps the environment and its nonzero complement each into itself, then for every
`μ > 2‖F‖` the lowest energy of `F + μ P` equals that of `F` on the complement. -/
theorem exact_of_uncoupled (hK : Kᗮ ≠ ⊥) (h1 : ∀ v ∈ K, F v ∈ K) (h2 : ∀ u ∈ Kᗮ, F u ∈ Kᗮ)
    {μ : ℝ} (hμ : 2 * ‖F‖ < μ) : lowest (shifted F K μ) ⊤ = lowest F Kᗮ := by
  have hlow := ((projector_embedding_error F K hK).2 μ hμ).1
  have hup := error_le_of_coupling F K hK (c := 0) hμ fun u hu v hv => by
    rw [Submodule.inner_left_of_mem_orthogonal (h1 v hv) hu,
      Submodule.inner_right_of_mem_orthogonal hv (h2 u hu)]
    simp
  rw [zero_pow two_ne_zero, zero_div] at hup
  linarith

end

end ProjectorEmbedding
```

```lean
#print axioms ProjectorEmbedding.lowest_attained
-- 'ProjectorEmbedding.lowest_attained' depends on axioms: [propext, Classical.choice, Quot.sound]
#print axioms ProjectorEmbedding.projector_embedding_error
-- 'ProjectorEmbedding.projector_embedding_error' depends on axioms: [propext, Classical.choice, Quot.sound]
#print axioms ProjectorEmbedding.exact_of_uncoupled
-- 'ProjectorEmbedding.exact_of_uncoupled' depends on axioms: [propext, Classical.choice, Quot.sound]
```

## What the Lean statements say about F, K and μ

`H` is a complex inner-product space, and `F : H →L[ℂ] H` is a bounded linear operator on it. `K` is the environment subspace. The condition `K.HasOrthogonalProjection` says that the orthogonal projector onto it exists, which is automatic in finite dimension; the projector itself is `K.starProjection`. `Kᗮ ≠ ⊥` says that some active space is left, while `K` may be zero.

The definition `expect A x` is Re⟨x, Ax⟩, without division by the norm. `lowest A S` is the infimum of this quantity over the unit vectors of `S`. Thus `lowest (shifted F K μ) ⊤` is E(μ), with `⊤` the whole space, and `lowest F Kᗮ` is Eᗮ.

The main theorem, `projector_embedding_error`, says that E is monotone on all real μ, and that for μ > 2‖F‖ the difference Eᗮ − E(μ) lies between 0 and ‖F‖²/(μ − 2‖F‖). `error_le_of_coupling` is the sharper version with c, and `exact_of_uncoupled` is the case without coupling.

Symmetry of F is not assumed, nor is finite dimension. In finite dimension `lowest_attained` adds that the infimum is a minimum. For symmetric F, the usual variational argument then shows that E(μ) is the lowest eigenvalue of F + μP, and Eᗮ that of the active block of F; for other F these minima need not be eigenvalues of those operators.

In electronic structure, the result controls the lowest one-particle level of a fixed Fock matrix in a finite basis. It does not treat higher levels, total energies or the self-consistent change of F with μ. Nor does it apply directly to an unbounded Fock operator in the complete basis.

## From the variational principle to the completed square

`abs_re_inner_le` is the estimate |Re⟨x, Ay⟩| ≤ ‖A‖‖x‖‖y‖. `exists_unit` normalises a nonzero vector of a subspace.

Two lemmas then handle the infimum. `lowest_mul_le` is the variational principle for unnormalised vectors: it shows that the energies are bounded below by −‖A‖, compares x with x/‖x‖, and multiplies by ‖x‖². `le_lowest` goes the other way, from a lower bound on every unit vector to a lower bound on the infimum. `lowest_attained` minimises a continuous function over the unit sphere of the subspace, which is compact in finite dimension.

`expect_shifted_add` is the energy expansion for u + v. It first shows that the projector returns v, then expands the inner product and removes the terms containing ⟨u, v⟩.

In `error_le_of_coupling`, `hE` is Eᗮ ≤ ‖F‖ and `hab` is the normalisation ‖u‖² + ‖v‖² = 1. `h1`, `h2` and `h3` bound the active energy, the coupling and the environment energy from below. `h4` and `h5` carry out the replacement of Eᗮ‖u‖², and `h6` is the completed square: `nlinarith` receives the square of c‖u‖ − d‖v‖ as a hint, with d written out as `μ - 2 * ‖F‖`. The last `nlinarith` adds the estimates together.

The three parts of `projector_embedding_error` follow the three steps above. Monotonicity compares the expansion at two shifts, the lower bound on the error sets v = 0, and the upper bound uses c = ‖F‖. `exact_of_uncoupled` shows that both coupling terms vanish, takes c = 0, and combines the resulting upper bound with the lower bound of 0.

## When the shift is too small

Let the active orbital have energy 1 and the environment orbital energy −1, with no coupling. Then ‖F‖ = 1, Eᗮ = 1 and

E(μ) = min(1, μ − 1).

At μ = 3/2 the lowest energy is 1/2, and the state that has it is the environment orbital itself. The embedding is wrong by 1/2 although nothing couples the two orbitals. The condition μ > 2‖F‖ rules this out, and the example shows that no smaller multiple of ‖F‖ would do in `exact_of_uncoupled`.

## The shift in an atomic-orbital code

With a nonorthogonal basis and overlap matrix S, let the columns of C hold the occupied environment orbitals, normalised so that CᵀSC = 1 for real orbitals. The shifted matrix is

F + μ S D S, with D = CCᵀ,

and it enters the generalised eigenvalue problem with overlap S. A closed-shell density matrix that counts both spins has to be halved before it is used as D. After orthogonalisation with S^(−1/2), the added term becomes μ times an orthogonal projector. The norm in the bound is then that of S^(−1/2) F S^(−1/2), not that of the raw Fock matrix.

To test an implementation, keep F fixed and compute the lowest level for several values of μ above 2‖F‖. The values must not decrease with μ, apart from rounding, and they must stay within the bound below the lowest eigenvalue of the active block of the orthogonalised F. That block covers everything orthogonal to the occupied environment orbitals, all virtual orbitals included. A very large μ has its own cost in floating-point arithmetic, because rounding errors in the diagonalisation can grow with the norm of the shifted matrix.
